import Mathlib

/-!
# Plane strain of an elastic half-space under a sinusoidal pressure

An isotropic, linear elastic solid fills z > 0 in plane strain, with pressure p·cos(kx) on its frictionless surface. Here x runs along the surface, z is depth, k is the wavenumber, Ey Young's modulus, nu Poisson's ratio, la Lamé's first constant and Gs the shear modulus. The theorems take all variables positive.

With tension positive, the stresses are taken as σ_xx = sxx·cos(kx), σ_zz = szz·cos(kx) and σ_xz = −p·kz·exp(−kz)·sin(kx), where sxx = −p(1−kz)·exp(−kz) and szz = −p(1+kz)·exp(−kz). The displacements checked against Hooke's law are

u_x = −(1+nu)p/(Ey·k)·(1−2nu−kz)·exp(−kz)·sin(kx),
u_z = (1+nu)p/(Ey·k)·(2(1−nu)+kz)·exp(−kz)·cos(kx).

For a cubic crystal with cube axes along x, y, z and stiffnesses C₁₁, C₁₂, C₄₄, the depth profile g(kz) of σ_zz obeys g″″−2κg″+g = 0, where κ = (C₁₁²−C₁₂²)/(2C₁₁C₄₄) − C₁₂/C₁₁.
-/

open Real

namespace PlaneStrainOfAnElasticHalf

/-- The lateral strain ∂u_x/∂x equals ((1−nu²)σ_xx − nu(1+nu)σ_zz)/Ey, the value given by Hooke's law in plane strain. -/
theorem lateral_strain_obeys_hooke_law (k z x p Ey nu sxx szz : ℝ) (hk : 0 < k) (hz : 0 < z) (hx : 0 < x) (hp : 0 < p)
    (hEy : 0 < Ey) (hnu : 0 < nu) (esxx : sxx = (-p) * (1 - k * z) * exp ((-k) * z))
    (eszz : szz = (-p) * (1 + k * z) * exp ((-k) * z)) :
    deriv (fun x ↦ (-(1 + nu)) * p / (Ey * k) * (1 - 2 * nu - k * z) * exp ((-k) * z) * sin (k * x)) x = ((1 - nu ^ 2) * sxx - nu * (1 + nu) * szz) / Ey * cos (k * x) := by
  subst eszz esxx
  have hder : HasDerivAt (fun x ↦ (-(1 + nu)) * p / (Ey * k) * (1 - 2 * nu - k * z) * exp ((-k) * z) * sin (k * x)) _ x :=
    ((hasDerivAt_id' _).const_mul k).sin.const_mul ((-(1 + nu)) * p / (Ey * k) * (1 - 2 * nu - k * z) * exp ((-k) * z))
  rw [hder.deriv]
  field_simp
  ring

/-- The shear strain ∂u_x/∂z + ∂u_z/∂x equals 2(1+nu)/Ey times the shear stress σ_xz = −p·kz·exp(−kz)·sin(kx). -/
theorem shear_strain_obeys_hooke_law (k z x p Ey nu : ℝ) (hk : 0 < k) (hz : 0 < z) (hx : 0 < x) (hp : 0 < p) (hEy : 0 < Ey)
    (hnu : 0 < nu) :
    deriv (fun z ↦ (-(1 + nu)) * p / (Ey * k) * (1 - 2 * nu - k * z) * exp ((-k) * z) * sin (k * x)) z + deriv (fun x ↦ (1 + nu) * p / (Ey * k) * (2 * (1 - nu) + k * z) * exp ((-k) * z) * cos (k * x)) x = (-2) * (1 + nu) / Ey * p * k * z * exp ((-k) * z) * sin (k * x) := by
  have hder1 : HasDerivAt (fun z ↦ (-(1 + nu)) * p / (Ey * k) * (1 - 2 * nu - k * z) * exp ((-k) * z) * sin (k * x)) _ z :=
    (((((hasDerivAt_id' _).const_mul k).const_sub (1 - 2 * nu)).const_mul ((-(1 + nu)) * p / (Ey * k))).fun_mul ((hasDerivAt_id' _).const_mul (-k)).exp).mul_const (sin (k * x))
  have hder2 : HasDerivAt (fun x ↦ (1 + nu) * p / (Ey * k) * (2 * (1 - nu) + k * z) * exp ((-k) * z) * cos (k * x)) _ x :=
    ((hasDerivAt_id' _).const_mul k).cos.const_mul ((1 + nu) * p / (Ey * k) * (2 * (1 - nu) + k * z) * exp ((-k) * z))
  rw [hder1.deriv, hder2.deriv]
  field_simp
  ring

/-- The normal strain along the depth, ∂u_z/∂z, equals ((1−nu²)σ_zz − nu(1+nu)σ_xx)/Ey, the value given by Hooke's law in plane strain. -/
theorem depth_strain_obeys_hooke_law (k z x p Ey nu sxx szz : ℝ) (hk : 0 < k) (hz : 0 < z) (hx : 0 < x) (hp : 0 < p)
    (hEy : 0 < Ey) (hnu : 0 < nu) (esxx : sxx = (-p) * (1 - k * z) * exp ((-k) * z))
    (eszz : szz = (-p) * (1 + k * z) * exp ((-k) * z)) :
    deriv (fun z ↦ (1 + nu) * p / (Ey * k) * (2 * (1 - nu) + k * z) * exp ((-k) * z) * cos (k * x)) z = ((1 - nu ^ 2) * szz - nu * (1 + nu) * sxx) / Ey * cos (k * x) := by
  subst eszz esxx
  have hder : HasDerivAt (fun z ↦ (1 + nu) * p / (Ey * k) * (2 * (1 - nu) + k * z) * exp ((-k) * z) * cos (k * x)) _ z :=
    (((((hasDerivAt_id' _).const_mul k).const_add (2 * (1 - nu))).const_mul ((1 + nu) * p / (Ey * k))).fun_mul ((hasDerivAt_id' _).const_mul (-k)).exp).mul_const (cos (k * x))
  rw [hder.deriv]
  field_simp
  ring

/-- With the isotropic stiffnesses C₁₁ = la + 2Gs, C₁₂ = la and C₄₄ = Gs, the cubic-crystal expression for κ equals 1. -/
theorem kappa_eq_one_for_isotropic_stiffnesses (la Gs : ℝ) (hla : 0 < la) (hGs : 0 < Gs) :
    ((la + 2 * Gs) ^ 2 - la ^ 2) / (2 * (la + 2 * Gs) * Gs) - la / (la + 2 * Gs) = 1 := by
  field_simp
  ring

end PlaneStrainOfAnElasticHalf
